import Mathlib

/-!
# Electron energy loss to acoustic phonons: Fermi factors and the graphene coefficient

Hot electrons with a Fermi distribution at temperature Tₑ lose energy to acoustic phonons at temperature T. A phonon connects a lower and an upper electron state, with occupations f1 and f2. The energy of the lower state above the chemical potential is x, and the phonon energy is y, both in units of the thermal energy at Tₑ.

The power loss per area of graphene is a coefficient times Tₑ⁴ − T⁴. Its premises are linear bands with degeneracy 4, an unscreened deformation potential dd, longitudinal phonons confined to the sheet, small-angle scattering, and a sound velocity w1 far below the Fermi velocity v1. Further, hb is the reduced Planck constant, k2 the Boltzmann constant, e1 the magnitude of the Fermi energy and r1 the mass per area.
-/

open Real

namespace ElectronEnergyLossToAcousticPhonons

/-- For a lower state above the chemical potential, the product of the upper state's occupation and the lower state's vacancy equals the difference of the occupations, f1 − f2, times the Planck factor 1/(exp y − 1) at the electron temperature. -/
theorem upper_filled_lower_empty_eq_occupation_difference_mul_planck (x y f1 f2 : ℝ) (hx : 0 < x) (hy : 0 < y) (hne : exp y - 1 ≠ 0)
    (ef1 : f1 = 1 / (exp x + 1)) (ef2 : f2 = 1 / (exp (x + y) + 1)) :
    f2 * (1 - f1) = (f1 - f2) / (exp y - 1) := by
  subst ef2 ef1
  simp only [Real.exp_add, Real.exp_sub, Real.exp_neg]
  field_simp
  ring

/-- The prefactor of the graphene loss integral, with the density of states 2·e1/(π·hb²·v1²) inserted, is multiplied by π⁴/15 and (k2/(hb·w1))⁴. The product equals the loss coefficient π²·dd²·e1·k2⁴/(15·r1·hb⁵·v1³·w1³). -/
theorem graphene_power_loss_coefficient (hb dd e1 v1 w1 r1 k2 : ℝ) (hhb : 0 < hb) (hdd : 0 < dd) (he1 : 0 < e1) (hv1 : 0 < v1)
    (hw1 : 0 < w1) (hr1 : 0 < r1) (hk2 : 0 < k2) :
    hb * dd ^ 2 * (2 * e1 / (π * hb ^ 2 * v1 ^ 2)) * w1 / (2 * π * r1 * v1) * (π ^ 4 / 15) * (k2 / (hb * w1)) ^ 4 = π ^ 2 * dd ^ 2 * e1 * k2 ^ 4 / (15 * r1 * hb ^ 5 * v1 ^ 3 * w1 ^ 3) := by
  field_simp

end ElectronEnergyLossToAcousticPhonons
